import Mathlib

/-!
# Reaction-field pair potential: permittivity and cutoff radius from its coefficients

In the reaction-field model, a charged site sits at the centre of a vacuum sphere of cutoff radius a, surrounded by a uniform, linear, ion-free dielectric of relative permittivity ep. The pair potential at separation r < a is taken as V = A(1/r + ks·r² − cs), with A = qᵢqⱼ/(4πε₀), ks = (ep−1)/((2ep+1)a³) and cs = 3ep/((2ep+1)a). The radial force just inside the cutoff, divided by A, is fs = 3/((2ep+1)a²). The symbols ka and ca are the coefficients ks and cs treated as independent variables, as when fitting the line V/A − 1/r = ka·r² − ca against r². For two three-site water molecules, z1, z2, z3 and z4, z5, z6 are one Cartesian coordinate of the sites O, H, H, whose charges are −2, 1, 1 in units of the hydrogen site charge.
-/

open Real

namespace ReactionFieldPairPotentialPermittivityAnd

/-- At the cutoff radius, 1/a + ks·a² equals cs, so the reaction-field pair potential is zero there. -/
theorem pair_potential_vanishes_at_cutoff (a ep cs ks : ℝ) (ha : 0 < a) (hep : 0 < ep) (ecs : cs = 3 * ep / ((2 * ep + 1) * a))
    (eks : ks = (ep - 1) / ((2 * ep + 1) * a ^ 3)) :
    1 / a + ks * a ^ 2 = cs := by
  subst eks ecs
  field_simp
  ring

/-- The product (ep − 1)(2ep + 1)² expands to 4ep³ − 3ep − 1. -/
theorem permittivity_cubic_expansion (ep : ℝ) (hep : 0 < ep) :
    (ep - 1) * (2 * ep + 1) ^ 2 = 4 * ep ^ 3 - 3 * ep - 1 := by
  ring

/-- The combination 4 − 27ks/cs³ of the potential's coefficients equals 3/ep² + 1/ep³, whatever the cutoff radius. -/
theorem coefficient_ratio_depends_only_on_permittivity (a ep cs ks : ℝ) (ha : 0 < a) (hep : 0 < ep) (ecs : cs = 3 * ep / ((2 * ep + 1) * a))
    (eks : ks = (ep - 1) / ((2 * ep + 1) * a ^ 3)) :
    4 - 27 * ks / cs ^ 3 = 3 / ep ^ 2 + 1 / ep ^ 3 := by
  subst eks ecs
  field_simp
  ring

/-- With the cutoff radius set to 3/((2 + 1/ep)·ca), the expression for V/A becomes 1/r + ca³(4 − 3/ep² − 1/ep³)r²/27 − ca. At fixed ca, the permittivity enters only through 1/ep² and 1/ep³. -/
theorem potential_at_fixed_offset_has_no_term_linear_in_inverse_permittivity (r ca ep : ℝ) (hr : 0 < r) (hca : 0 < ca) (hep : 0 < ep) :
    1 / r + (ep - 1) / ((2 * ep + 1) * (3 / ((2 + 1 / ep) * ca)) ^ 3) * r ^ 2 - 3 * ep / ((2 * ep + 1) * (3 / ((2 + 1 / ep) * ca))) = 1 / r + ca ^ 3 * (4 - 3 / ep ^ 2 - 1 / ep ^ 3) * r ^ 2 / 27 - ca := by
  field_simp
  ring

/-- At fixed ca, the derivative of 4 − 27ka/ca³ with respect to ka is −81ka/ca⁴ times ca/(3ka). -/
theorem coefficient_ratio_derivative_in_slope (ka ca : ℝ) (hka : 0 < ka) (hca : 0 < ca) :
    deriv (fun ka ↦ 4 - 27 * ka / ca ^ 3) ka = (-(81 * ka / ca ^ 4)) * ca / (3 * ka) := by
  have hder : HasDerivAt (fun ka ↦ 4 - 27 * ka / ca ^ 3) _ ka :=
    (((hasDerivAt_id' _).const_mul 27).div_const (ca ^ 3)).const_sub 4
  rw [hder.deriv]
  field_simp
  ring

/-- At fixed ka, the derivative of 4 − 27ka/ca³ with respect to ca is 81ka/ca⁴. -/
theorem coefficient_ratio_derivative_in_offset (ka ca : ℝ) (hka : 0 < ka) (hca : 0 < ca) :
    deriv (fun ca ↦ 4 - 27 * ka / ca ^ 3) ca = 81 * ka / ca ^ 4 := by
  have hder : HasDerivAt (fun ca ↦ 4 - 27 * ka / ca ^ 3) _ ca :=
    ((hasDerivAt_const _ (27 * ka)).fun_div ((hasDerivAt_id' _).fun_pow 3) (by positivity)).const_sub 4
  rw [hder.deriv]
  field_simp
  ring

/-- For ep ≠ 1, the point cs/(3ks) on the r² axis equals ep·a²/(ep − 1). -/
theorem extrapolation_point_in_permittivity_and_cutoff (a ep cs ks : ℝ) (ha : 0 < a) (hep : 0 < ep) (hne : 3 * ks ≠ 0) (hne1 : ep - 1 ≠ 0)
    (ecs : cs = 3 * ep / ((2 * ep + 1) * a)) (eks : ks = (ep - 1) / ((2 * ep + 1) * a ^ 3)) :
    cs / (3 * ks) = ep * a ^ 2 / (ep - 1) := by
  subst eks ecs
  field_simp

/-- In terms of the permittivity and the cutoff radius, the factor 81ks/cs⁴ equals (ep − 1)(2ep + 1)³·a/ep⁴. -/
theorem sensitivity_factor_in_permittivity_and_cutoff (a ep cs ks : ℝ) (ha : 0 < a) (hep : 0 < ep) (ecs : cs = 3 * ep / ((2 * ep + 1) * a))
    (eks : ks = (ep - 1) / ((2 * ep + 1) * a ^ 3)) :
    81 * ks / cs ^ 4 = (ep - 1) * (2 * ep + 1) ^ 3 * a / ep ^ 4 := by
  subst eks ecs
  field_simp
  ring

/-- The combination 3fs/cs², formed from the force just inside the cutoff and the potential's offset, equals 2/ep + 1/ep², whatever the cutoff radius. -/
theorem cutoff_force_ratio_depends_only_on_permittivity (a ep cs fs : ℝ) (ha : 0 < a) (hep : 0 < ep) (ecs : cs = 3 * ep / ((2 * ep + 1) * a))
    (efs : fs = 3 / ((2 * ep + 1) * a ^ 2)) :
    3 * fs / cs ^ 2 = 2 / ep + 1 / ep ^ 2 := by
  subst efs ecs
  field_simp

/-- Along one Cartesian axis, the squared coordinate differences of the nine site pairs between two water molecules, weighted by the products of their charges, sum to −2 times the product of the two dipole components along that axis. -/
theorem water_dimer_quadratic_sum_is_dipole_product (z1 z2 z3 z4 z5 z6 : ℝ) :
    4 * (z1 - z4) ^ 2 - 2 * (z1 - z5) ^ 2 - 2 * (z1 - z6) ^ 2 - 2 * (z2 - z4) ^ 2 + (z2 - z5) ^ 2 + (z2 - z6) ^ 2 - 2 * (z3 - z4) ^ 2 + (z3 - z5) ^ 2 + (z3 - z6) ^ 2 = (-2) * ((-2) * z1 + z2 + z3) * ((-2) * z4 + z5 + z6) := by
  ring

end ReactionFieldPairPotentialPermittivityAnd
